import Mathlib

/-!
# Charge sharing in repeated DRAM reads without restore

A DRAM cell (capacitance cs, fixed plate potential vp) is read repeatedly, without leakage or restore, onto a bitline (capacitance cb to a conductor at fixed potential ua) precharged before each read. The transfer ratio is rs = cs/(cs+cb); cz is the series capacitance.

During a read, storage node and bitline start at potentials va and vb0 and approach veq. At time t their potentials are vst and vbt, with difference Dt. The access transistor's conductance is taken as g0 + g1·t.

The cell's initial potential minus the precharge level is u. With complete charge sharing, read n gives the signal (bitline potential minus precharge level) u·rsⁿ. The readings ms1, ms2, ms3 are the first three signals plus a constant offset vo. With incomplete sharing, each read leaves the fraction ep of the cell–bitline potential difference. Parameters other than vo are taken positive.
-/

open Real

namespace ChargeSharingInRepeatedDramReads

/-- With storage node and bitline both at the weighted mean veq = rs·va + (1 − rs)·vb0, their total charge equals their total charge at the starting potentials va and vb0. -/
theorem common_potential_conserves_charge (cs cb vp va vb0 ua rs veq : ℝ) (hcs : 0 < cs) (hcb : 0 < cb) (hvp : 0 < vp)
    (hva : 0 < va) (hvb0 : 0 < vb0) (hua : 0 < ua) (ers : rs = cs / (cs + cb))
    (eveq : veq = rs * va + (1 - rs) * vb0) :
    cs * (veq - vp) + cb * (veq - ua) = cs * (va - vp) + cb * (vb0 - ua) := by
  subst eveq ers
  field_simp
  ring

/-- The reciprocal of the series capacitance cz = cs·cb/(cs + cb) is the sum of the reciprocals of the cell and bitline capacitances. -/
theorem reciprocal_of_series_capacitance (cs cb cz : ℝ) (hcs : 0 < cs) (hcb : 0 < cb) (ecz : cz = cs * cb / (cs + cb)) :
    1 / cz = 1 / cs + 1 / cb := by
  subst ecz
  field_simp
  ring

/-- With Dt = (va − vb0)·exp(−(g0·t + g1·t²/2)/cz), the storage node potential vst = veq + (1 − rs)·Dt satisfies its charge balance: cs times its time derivative equals −(g0 + g1·t)(vst − vbt). -/
theorem storage_node_potential_satisfies_charge_balance (cs cb va vb0 t g0 g1 cz Dt rs veq vbt vst : ℝ) (hcs : 0 < cs) (hcb : 0 < cb)
    (hva : 0 < va) (hvb0 : 0 < vb0) (ht : 0 < t) (hg0 : 0 < g0) (hg1 : 0 < g1)
    (ecz : cz = cs * cb / (cs + cb))
    (eDt : Dt = (va - vb0) * exp ((-(g0 * t + g1 * t ^ 2 / 2)) / cz))
    (ers : rs = cs / (cs + cb)) (eveq : veq = rs * va + (1 - rs) * vb0)
    (evbt : vbt = veq - rs * Dt) (evst : vst = veq + (1 - rs) * Dt) :
    cs * deriv (fun t ↦ cs / (cs + cb) * va + (1 - cs / (cs + cb)) * vb0 + (1 - cs / (cs + cb)) * ((va - vb0) * exp ((-(g0 * t + g1 * t ^ 2 / 2)) / (cs * cb / (cs + cb))))) t = (-(g0 + g1 * t)) * (vst - vbt) := by
  subst evst evbt eveq ers eDt ecz
  have hder : HasDerivAt (fun t ↦ cs / (cs + cb) * va + (1 - cs / (cs + cb)) * vb0 + (1 - cs / (cs + cb)) * ((va - vb0) * exp ((-(g0 * t + g1 * t ^ 2 / 2)) / (cs * cb / (cs + cb))))) _ t :=
    ((((((hasDerivAt_id' _).const_mul g0).fun_add ((((hasDerivAt_id' _).fun_pow 2).const_mul g1).div_const 2)).fun_neg.div_const (cs * cb / (cs + cb))).exp.const_mul (va - vb0)).const_mul (1 - cs / (cs + cb))).const_add (cs / (cs + cb) * va + (1 - cs / (cs + cb)) * vb0)
  rw [hder.deriv]
  field_simp
  ring

/-- With Dt = (va − vb0)·exp(−(g0·t + g1·t²/2)/cz), the bitline potential vbt = veq − rs·Dt satisfies its charge balance: cb times its time derivative equals the transistor current (g0 + g1·t)(vst − vbt). -/
theorem bitline_potential_satisfies_charge_balance (cs cb va vb0 t g0 g1 cz Dt rs veq vbt vst : ℝ) (hcs : 0 < cs) (hcb : 0 < cb)
    (hva : 0 < va) (hvb0 : 0 < vb0) (ht : 0 < t) (hg0 : 0 < g0) (hg1 : 0 < g1)
    (ecz : cz = cs * cb / (cs + cb))
    (eDt : Dt = (va - vb0) * exp ((-(g0 * t + g1 * t ^ 2 / 2)) / cz))
    (ers : rs = cs / (cs + cb)) (eveq : veq = rs * va + (1 - rs) * vb0)
    (evbt : vbt = veq - rs * Dt) (evst : vst = veq + (1 - rs) * Dt) :
    cb * deriv (fun t ↦ cs / (cs + cb) * va + (1 - cs / (cs + cb)) * vb0 - cs / (cs + cb) * ((va - vb0) * exp ((-(g0 * t + g1 * t ^ 2 / 2)) / (cs * cb / (cs + cb))))) t = (g0 + g1 * t) * (vst - vbt) := by
  subst evst evbt eveq ers eDt ecz
  have hder : HasDerivAt (fun t ↦ cs / (cs + cb) * va + (1 - cs / (cs + cb)) * vb0 - cs / (cs + cb) * ((va - vb0) * exp ((-(g0 * t + g1 * t ^ 2 / 2)) / (cs * cb / (cs + cb))))) _ t :=
    ((((((hasDerivAt_id' _).const_mul g0).fun_add ((((hasDerivAt_id' _).fun_pow 2).const_mul g1).div_const 2)).fun_neg.div_const (cs * cb / (cs + cb))).exp.const_mul (va - vb0)).const_mul (cs / (cs + cb))).const_sub (cs / (cs + cb) * va + (1 - cs / (cs + cb)) * vb0)
  rw [hder.deriv]
  field_simp
  ring

/-- At t = 0 the expression veq + (1 − rs)·Dt for the storage node potential equals the starting potential va. -/
theorem storage_node_potential_initial_value (cs cb va vb0 g0 g1 : ℝ) (hcs : 0 < cs) (hcb : 0 < cb) (hva : 0 < va) (hvb0 : 0 < vb0)
    (hg0 : 0 < g0) (hg1 : 0 < g1) :
    cs / (cs + cb) * va + (1 - cs / (cs + cb)) * vb0 + (1 - cs / (cs + cb)) * ((va - vb0) * exp ((-(g0 * 0 + g1 * 0 ^ 2 / 2)) / (cs * cb / (cs + cb)))) = va := by
  simp
  ring

/-- At t = 0 the expression veq − rs·Dt for the bitline potential equals the starting potential vb0. -/
theorem bitline_potential_initial_value (cs cb va vb0 g0 g1 : ℝ) (hcs : 0 < cs) (hcb : 0 < cb) (hva : 0 < va) (hvb0 : 0 < vb0)
    (hg0 : 0 < g0) (hg1 : 0 < g1) :
    cs / (cs + cb) * va + (1 - cs / (cs + cb)) * vb0 - cs / (cs + cb) * ((va - vb0) * exp ((-(g0 * 0 + g1 * 0 ^ 2 / 2)) / (cs * cb / (cs + cb)))) = vb0 := by
  simp
  ring

/-- The bitline capacitance times the transfer ratio rs equals the cell capacitance times 1 − rs. -/
theorem capacitances_weighted_by_transfer_ratio_agree (cs cb rs : ℝ) (hcs : 0 < cs) (hcb : 0 < cb) (ers : rs = cs / (cs + cb)) :
    cb * rs = cs * (1 - rs) := by
  subst ers
  field_simp
  ring

/-- The fourth signal with incomplete sharing, rs·(1 − ep)·u·(rs + (1 − rs)·ep)³, divided by the fourth signal with complete sharing, u·rs⁴, equals (1 − ep)(1 + ep·cb/cs)³. -/
theorem fourth_signal_ratio_incomplete_to_complete_sharing (cs cb u ep rs : ℝ) (hcs : 0 < cs) (hcb : 0 < cb) (hu : 0 < u) (hep : 0 < ep)
    (ers : rs = cs / (cs + cb)) :
    rs * (1 - ep) * u * (rs + (1 - rs) * ep) ^ 3 / (u * rs ^ 4) = (1 - ep) * (1 + ep * cb / cs) ^ 3 := by
  subst ers
  field_simp
  ring

/-- The first reading minus the second equals rs·(1 − rs)·u, whatever the offset. -/
theorem offset_cancels_in_difference_of_first_two_readings (cs cb u vo rs ms1 ms2 : ℝ) (hcs : 0 < cs) (hcb : 0 < cb) (hu : 0 < u)
    (ers : rs = cs / (cs + cb)) (ems1 : ms1 = u * rs + vo) (ems2 : ms2 = u * rs ^ 2 + vo) :
    ms1 - ms2 = rs * (1 - rs) * u := by
  subst ems2 ems1 ers
  ring

/-- If the first two readings differ, the quotient of successive differences (ms2 − ms3)/(ms1 − ms2) equals the transfer ratio rs. -/
theorem transfer_ratio_from_three_readings (cs cb u vo rs ms1 ms2 ms3 : ℝ) (hcs : 0 < cs) (hcb : 0 < cb) (hu : 0 < u)
    (hne : ms1 - ms2 ≠ 0) (ers : rs = cs / (cs + cb)) (ems1 : ms1 = u * rs + vo)
    (ems2 : ms2 = u * rs ^ 2 + vo) (ems3 : ms3 = u * rs ^ 3 + vo) :
    (ms2 - ms3) / (ms1 - ms2) = rs := by
  subst ems3 ems2 ems1 ers
  grind

/-- If the second and third readings differ, (ms1 − 2·ms2 + ms3)/(ms2 − ms3) equals the ratio cb/cs of bitline capacitance to cell capacitance. -/
theorem capacitance_ratio_from_three_readings (cs cb u vo rs ms1 ms2 ms3 : ℝ) (hcs : 0 < cs) (hcb : 0 < cb) (hu : 0 < u)
    (hne : ms2 - ms3 ≠ 0) (ers : rs = cs / (cs + cb)) (ems1 : ms1 = u * rs + vo)
    (ems2 : ms2 = u * rs ^ 2 + vo) (ems3 : ms3 = u * rs ^ 3 + vo) :
    (ms1 - 2 * ms2 + ms3) / (ms2 - ms3) = cb / cs := by
  subst ems3 ems2 ems1 ers
  grind

/-- With incomplete sharing, the ratio of successive signals, rs + (1 − rs)·ep, exceeds the first signal's fraction of u, rs·(1 − ep), by exactly ep. -/
theorem incomplete_sharing_ratio_exceeds_first_read_fraction (cs cb ep rs : ℝ) (hcs : 0 < cs) (hcb : 0 < cb) (hep : 0 < ep)
    (ers : rs = cs / (cs + cb)) :
    rs + (1 - rs) * ep - rs * (1 - ep) = ep := by
  subst ers
  ring

end ChargeSharingInRepeatedDramReads
